import Mathlib

/-!
# Voltage drop along a pixel supply line fed from one or both ends

A supply line feeds n pixels at nodes k = 1,…,n, each drawing a constant current Is. Segments of resistance rs join neighbouring nodes; leads of resistance Rs join the left end, or both ends, to ideal voltage sources (feeds). Drops are measured from the left feed's potential. If current J enters on the left, Ohm's and Kirchhoff's laws give the drop at node k as Rs·J + rs·(k−1)·J − rs·Is·k(k−1)/2. The greatest drops, taken as given, are Done = n·Rs·Is + rs·Is·n(n−1)/2 with one feed and Dtwo = n·Rs·Is/2 + rs·Is·(n(n−2)+ep)/8 with two feeds at equal potential, where ep is 1 for odd n and 0 for even n. Rts = 2·Rs + (n−1)·rs is the feed-to-feed resistance. Jd is the left feed's current when the right feed lies lower by the voltage dl. All variables are real.
-/

open Real

namespace VoltageDropAlongAPixelSupply

/-- When the whole current n·Is enters on the left, the drop at node k equals n·Rs·Is + rs·Is·(k−1)(2n−k)/2. -/
theorem one_feed_drop_profile (rs Rs Is n k : ℝ) (hrs : 0 < rs) (hRs : 0 < Rs) (hIs : 0 < Is) (hn : 0 < n) (hk : 0 < k) :
    Rs * (n * Is) + rs * (k - 1) * (n * Is) - rs * Is * k * (k - 1) / 2 = n * Rs * Is + rs * Is * (k - 1) * (2 * n - k) / 2 := by
  ring

/-- When half the total current, n·Is/2, enters on the left, as with two feeds at equal potential, the drop at node k equals n·Rs·Is/2 + rs·Is·(k−1)(n−k)/2. -/
theorem two_feed_drop_profile (rs Rs Is n k : ℝ) (hrs : 0 < rs) (hRs : 0 < Rs) (hIs : 0 < Is) (hn : 0 < n) (hk : 0 < k) :
    Rs * (n * Is / 2) + rs * (k - 1) * (n * Is / 2) - rs * Is * k * (k - 1) / 2 = n * Rs * Is / 2 + rs * Is * (k - 1) * (n - k) / 2 := by
  ring

/-- For a lead with Rs = rs, the greatest drop with one feed equals rs·Is·n(n+1)/2. -/
theorem one_feed_drop_with_full_segment_leads (rs Is n : ℝ) (hrs : 0 < rs) (hIs : 0 < Is) (hn : 0 < n) :
    n * rs * Is + rs * Is * n * (n - 1) / 2 = rs * Is * n * (n + 1) / 2 := by
  ring

/-- For a lead with Rs = rs/2, the greatest drop with one feed equals rs·Is·n²/2. -/
theorem one_feed_drop_with_half_segment_leads (rs Is n : ℝ) (hrs : 0 < rs) (hIs : 0 < Is) (hn : 0 < n) :
    n * (rs / 2) * Is + rs * Is * n * (n - 1) / 2 = rs * Is * n ^ 2 / 2 := by
  ring

/-- For leads with Rs = rs/2 and positive ep (ep = 1 for an odd line), the expression for the greatest drop with two feeds equals rs·Is·(n²+ep)/8. -/
theorem two_feed_drop_with_half_segment_leads (rs Is ep n : ℝ) (hrs : 0 < rs) (hIs : 0 < Is) (hep : 0 < ep) (hn : 0 < n) :
    n * (rs / 2) * Is / 2 + rs * Is * (n * (n - 2) + ep) / 8 = rs * Is * (n ^ 2 + ep) / 8 := by
  ring

/-- For leads with Rs = rs and positive ep (ep = 1 for an odd line), the expression for the greatest drop with two feeds exceeds rs·Is·n²/8 by the fraction (2n+ep)/n². -/
theorem two_feed_drop_relative_excess_with_full_segment_leads (rs Is ep n : ℝ) (hrs : 0 < rs) (hIs : 0 < Is) (hep : 0 < ep) (hn : 0 < n) :
    (n * rs * Is / 2 + rs * Is * (n * (n - 2) + ep) / 8) / (rs * Is * n ^ 2 / 8) - 1 = (2 * n + ep) / n ^ 2 := by
  field_simp
  ring

/-- The greatest drop with one feed equals half the product of the total current n·Is and the feed-to-feed resistance Rts. -/
theorem one_feed_drop_eq_half_total_current_times_total_resistance (rs Rs Is n Done Rts : ℝ) (hrs : 0 < rs) (hRs : 0 < Rs) (hIs : 0 < Is) (hn : 0 < n)
    (eDone : Done = n * Rs * Is + rs * Is * n * (n - 1) / 2)
    (eRts : Rts = 2 * Rs + (n - 1) * rs) :
    Done = n * Is * Rts / 2 := by
  subst eRts eDone
  ring

/-- For positive ep (ep = 1 for an odd line) and nonzero denominators, the ratio Dtwo/Done equals 1/4 + (n(2·Rs−rs) + ep·rs)/(4n(2·Rs + (n−1)·rs)). -/
theorem drop_ratio_eq_quarter_plus_correction (rs Rs Is ep n Done Dtwo : ℝ) (hrs : 0 < rs) (hRs : 0 < Rs) (hIs : 0 < Is) (hep : 0 < ep)
    (hn : 0 < n) (hne : Done ≠ 0) (hne1 : 4 * n * (2 * Rs + (n - 1) * rs) ≠ 0)
    (eDone : Done = n * Rs * Is + rs * Is * n * (n - 1) / 2)
    (eDtwo : Dtwo = n * Rs * Is / 2 + rs * Is * (n * (n - 2) + ep) / 8) :
    Dtwo / Done = 1 / 4 + (n * (2 * Rs - rs) + ep * rs) / (4 * n * (2 * Rs + (n - 1) * rs)) := by
  subst eDtwo eDone
  grind

/-- For leads with Rs = rs and the even-line value ep = 0, the ratio of the greatest drop with two feeds to that with one feed equals 1/4 + 1/(4(n+1)). -/
theorem drop_ratio_even_line_with_full_segment_leads (rs Is n : ℝ) (hrs : 0 < rs) (hIs : 0 < Is) (hn : 0 < n)
    (hne : n * rs * Is + rs * Is * n * (n - 1) / 2 ≠ 0) :
    (n * rs * Is / 2 + rs * Is * (n * (n - 2) + 0) / 8) / (n * rs * Is + rs * Is * n * (n - 1) / 2) = 1 / 4 + 1 / (4 * (n + 1)) := by
  grind

/-- For leads with Rs = rs and the odd-line value ep = 1, the ratio of the greatest drop with two feeds to that with one feed equals 1/4 + 1/(4n). -/
theorem drop_ratio_odd_line_with_full_segment_leads (rs Is n : ℝ) (hrs : 0 < rs) (hIs : 0 < Is) (hn : 0 < n)
    (hne : n * rs * Is + rs * Is * n * (n - 1) / 2 ≠ 0) :
    (n * rs * Is / 2 + rs * Is * (n * (n - 2) + 1) / 8) / (n * rs * Is + rs * Is * n * (n - 1) / 2) = 1 / 4 + 1 / (4 * n) := by
  grind

/-- With the left feed current Jd = n·Is/2 + dl/Rts, the drop at node n equals the feed offset dl plus the voltage across the right lead, which carries the remaining current n·Is − Jd. -/
theorem unequal_feeds_current_satisfies_end_condition (rs Rs Is dl n Rts Jd : ℝ) (hrs : 0 < rs) (hRs : 0 < Rs) (hIs : 0 < Is) (hdl : 0 < dl)
    (hn : 0 < n) (hne : Rts ≠ 0) (eRts : Rts = 2 * Rs + (n - 1) * rs)
    (eJd : Jd = n * Is / 2 + dl / Rts) :
    Rs * Jd + rs * (n - 1) * Jd - rs * Is * n * (n - 1) / 2 = dl + Rs * (n * Is - Jd) := by
  subst eJd eRts
  grind

/-- With the left feed current Jd = n·Is/2 + dl/Rts, the drop at node k equals its value for feeds at equal potential plus dl·(Rs + (k−1)·rs)/Rts. -/
theorem unequal_feeds_drop_profile (rs Rs Is dl n k Rts Jd : ℝ) (hrs : 0 < rs) (hRs : 0 < Rs) (hIs : 0 < Is) (hdl : 0 < dl)
    (hn : 0 < n) (hk : 0 < k) (hne : Rts ≠ 0) (eRts : Rts = 2 * Rs + (n - 1) * rs)
    (eJd : Jd = n * Is / 2 + dl / Rts) :
    Rs * Jd + rs * (k - 1) * Jd - rs * Is * k * (k - 1) / 2 = n * Rs * Is / 2 + rs * Is * (k - 1) * (n - k) / 2 + dl * (Rs + (k - 1) * rs) / Rts := by
  subst eJd eRts
  ring

end VoltageDropAlongAPixelSupply
